import Mathlib

/-!
# Switching between n and n+1 lamellar periods in a confined block copolymer film

An incompressible lamellar block copolymer film of uniform thickness h lies between two rigid walls, both covered by block A, with the lamellae parallel to them. Each chain layer contains one sharp A/B interface, and two layers form a period. A chain is a linear spring spanning its layer of thickness d, with energy ½kd². The constant wall energy is left out.

In the theorems, db is the mean thickness of four layers, and u1, u2, u3 are the deviations of the first three from it. The interfacial energy per area is g, the volume of a chain is v, and d0 is the layer thickness of lowest energy in bulk, so that k = g·v/d0³ and the bulk period is L₀ = 2·d0. The ratio of the actual layer thickness to d0 is lam, and n is the number of periods.
-/

open Real

namespace SwitchingBetweenNAndNLamellar

/-- For four layers of fixed total thickness, the sum of the cubed thicknesses equals its value for equal layers plus, for each layer, the squared deviation times the sum of twice the mean thickness and the layer's own thickness. -/
theorem sum_of_cubed_thicknesses_of_four_layers (db u1 u2 u3 : ℝ) (hdb : 0 < db) :
    (db + u1) ^ 3 + (db + u2) ^ 3 + (db + u3) ^ 3 + (db - u1 - u2 - u3) ^ 3 = 4 * db ^ 3 + u1 ^ 2 * (3 * db + u1) + u2 ^ 2 * (3 * db + u2) + u3 ^ 2 * (3 * db + u3) + (u1 + u2 + u3) ^ 2 * (3 * db - u1 - u2 - u3) := by
  ring

/-- The energy per volume of layers with thickness lam·d0, divided by the bulk value 3g/(2·d0), is the sum of a stretching term lam²/3 and an interfacial term 2/(3·lam). -/
theorem energy_relative_to_bulk_eq_stretching_add_interfacial (g v d0 lam : ℝ) (hg : 0 < g) (hv : 0 < v) (hd0 : 0 < d0) (hlam : 0 < lam) :
    (g / (lam * d0) + g * v / d0 ^ 3 * (lam * d0) ^ 2 / (2 * v)) / (3 * g / (2 * d0)) = lam ^ 2 / 3 + 2 / (3 * lam) := by
  field_simp
  ring

/-- At the film thickness h with (h/L₀)³ = 2n²(n+1)²/(2n+1), the states with n and n+1 periods of equal layers have the same energy per area, here in units of g. -/
theorem energies_of_n_and_n_add_one_periods_eq_at_switch (n : ℝ) (hn : 0 < n) :
    2 * n + 2 * n ^ 2 * (n + 1) ^ 2 / (2 * n + 1) / n ^ 2 = 2 * (n + 1) + 2 * n ^ 2 * (n + 1) ^ 2 / (2 * n + 1) / (n + 1) ^ 2 := by
  field_simp
  ring

/-- The cube of the switching thickness in units of L₀ equals p³(1 − 1/(4p²))², where p = n + 1/2 is the midpoint between n and n+1 periods. -/
theorem cubed_switching_thickness_in_terms_of_midpoint (n : ℝ) (hn : 0 < n) :
    2 * n ^ 2 * (n + 1) ^ 2 / (2 * n + 1) = (n + 1 / 2) ^ 3 * (1 - 1 / (4 * (n + 1 / 2) ^ 2)) ^ 2 := by
  field_simp
  ring

end SwitchingBetweenNAndNLamellar
